import Mathlib

/-!
# Acoustic impedance and energy fractions at an interface

A plane elastic wave of a single polarization travels along the z axis through homogeneous, linearly elastic, lossless media. In a medium of density dens and wave velocity vel, z is the position, s is the time, and the displacement is a Gaussian pulse, exp(−(z − vel·s)²) or exp(−(z + vel·s)²), in dimensionless form. The stress, positive in tension, is dens·vel² times the derivative of the displacement with respect to z. The particle velocity is the derivative of the displacement with respect to s, and the acoustic impedance is dens·vel. For a wave that meets a plane, bonded interface at normal incidence, za is the impedance of the medium it comes from and zb that of the medium behind the interface.
-/

open Real

namespace AcousticImpedanceAndEnergyFractionsAt

/-- For a Gaussian pulse travelling towards +z, the stress equals minus the acoustic impedance times the particle velocity. -/
theorem stress_eq_neg_impedance_mul_velocity_of_forward_gaussian (z s vel dens : ℝ) (hz : 0 < z) (hs : 0 < s) (hvel : 0 < vel) (hdens : 0 < dens) :
    dens * vel ^ 2 * deriv (fun z ↦ exp (-(z - vel * s) ^ 2)) z = (-dens) * vel * deriv (fun s ↦ exp (-(z - vel * s) ^ 2)) s := by
  have hder1 : HasDerivAt (fun z ↦ exp (-(z - vel * s) ^ 2)) _ z :=
    (((hasDerivAt_id' _).sub_const (vel * s)).fun_pow 2).fun_neg.exp
  have hder2 : HasDerivAt (fun s ↦ exp (-(z - vel * s) ^ 2)) _ s :=
    ((((hasDerivAt_id' _).const_mul vel).const_sub z).fun_pow 2).fun_neg.exp
  rw [hder1.deriv, hder2.deriv]
  ring

/-- For a Gaussian pulse travelling towards −z, the stress equals the acoustic impedance times the particle velocity. -/
theorem stress_eq_impedance_mul_velocity_of_backward_gaussian (z s vel dens : ℝ) (hz : 0 < z) (hs : 0 < s) (hvel : 0 < vel) (hdens : 0 < dens) :
    dens * vel ^ 2 * deriv (fun z ↦ exp (-(z + vel * s) ^ 2)) z = dens * vel * deriv (fun s ↦ exp (-(z + vel * s) ^ 2)) s := by
  have hder1 : HasDerivAt (fun z ↦ exp (-(z + vel * s) ^ 2)) _ z :=
    (((hasDerivAt_id' _).add_const (vel * s)).fun_pow 2).fun_neg.exp
  have hder2 : HasDerivAt (fun s ↦ exp (-(z + vel * s) ^ 2)) _ s :=
    ((((hasDerivAt_id' _).const_mul vel).const_add z).fun_pow 2).fun_neg.exp
  rw [hder1.deriv, hder2.deriv]
  ring

/-- The reflected energy fraction ((zb − za)/(zb + za))² and the transmitted energy fraction 4·za·zb/(za + zb)² add up to 1. -/
theorem reflected_add_transmitted_energy_fraction_eq_one (za zb : ℝ) (hza : 0 < za) (hzb : 0 < zb) :
    ((zb - za) / (zb + za)) ^ 2 + 4 * za * zb / (za + zb) ^ 2 = 1 := by
  field_simp
  ring

end AcousticImpedanceAndEnergyFractionsAt
